import Mathlib

/-!
# Boron and antimony diffusion in silicon under point-defect injection

Boron and antimony diffuse in dilute layers in silicon while an anneal injects point defects. In an inert anneal at the same temperature, interstitials carry the fraction a of boron's diffusivity and b of antimony's; vacancies carry the rest. x and y are the time-averaged concentrations of interstitials and vacancies, each relative to equilibrium. u and w are the time-averaged diffusivities of boron and antimony, each relative to the inert anneal. The model assumes u = a·x + (1 − a)·y and w = b·x + (1 − b)·y. Then 1 − u/w is a lower bound for a if y ≥ x, and w/u is an upper bound for b if x ≥ y. q stands for x/y in the theorems on the lower bound and for y/x in the one on the upper bound.
-/

open Real

namespace BoronAndAntimonyDiffusionInSilicon

/-- The relative diffusivity of boron minus that of antimony equals the difference of their interstitial fractions times the difference between the relative interstitial and vacancy concentrations. -/
theorem boron_antimony_diffusivity_difference (a b x y : ℝ) (ha : 0 < a) (hb : 0 < b) (hx : 0 < x) (hy : 0 < y) :
    a * x + (1 - a) * y - (b * x + (1 - b) * y) = (a - b) * (x - y) := by
  ring

/-- The gap between boron's interstitial fraction and its lower bound is expressed through the two interstitial fractions and q = x/y. -/
theorem boron_fraction_minus_lower_bound (a b q : ℝ) (ha : 0 < a) (hb : 0 < b) (hq : 0 < q) (hne : b * q + 1 - b ≠ 0)
    (hne1 : 1 - b * (1 - q) ≠ 0) :
    a - (1 - (a * q + 1 - a) / (b * q + 1 - b)) = (a * q + b * (1 - a) * (1 - q)) / (1 - b * (1 - q)) := by
  grind

/-- The derivative of the lower bound for boron's interstitial fraction with respect to q = x/y is −(a − b)/(1 − b(1 − q))². -/
theorem deriv_lower_bound_wrt_interstitial_vacancy_ratio (a b q : ℝ) (ha : 0 < a) (hb : 0 < b) (hq : 0 < q) (hne : b * q + 1 - b ≠ 0)
    (hne1 : (1 - b * (1 - q)) ^ 2 ≠ 0) :
    deriv (fun q ↦ 1 - (a * q + 1 - a) / (b * q + 1 - b)) q = (-(a - b)) / (1 - b * (1 - q)) ^ 2 := by
  have hder : HasDerivAt (fun q ↦ 1 - (a * q + 1 - a) / (b * q + 1 - b)) _ q :=
    (((((hasDerivAt_id' _).const_mul a).add_const 1).sub_const a).fun_div ((((hasDerivAt_id' _).const_mul b).add_const 1).sub_const b) hne).const_sub 1
  rw [hder.deriv]
  ring

/-- When both relative diffusivities are averaged equally with 1, as by an equal added time without injection, the lower bound for boron's interstitial fraction is multiplied by w/(1 + w). -/
theorem lower_bound_after_equal_time_without_injection (u w : ℝ) (hu : 0 < u) (hw : 0 < w) :
    1 - (u + 1) / 2 / ((w + 1) / 2) = (1 - u / w) * w / (1 + w) := by
  field_simp
  ring

/-- The derivative of the upper bound for antimony's interstitial fraction with respect to q = y/x is (a − b)/(a + (1 − a)q)². -/
theorem deriv_upper_bound_wrt_vacancy_interstitial_ratio (a b q : ℝ) (ha : 0 < a) (hb : 0 < b) (hq : 0 < q) (hne : a + (1 - a) * q ≠ 0)
    (hne1 : (a + (1 - a) * q) ^ 2 ≠ 0) :
    deriv (fun q ↦ (b + (1 - b) * q) / (a + (1 - a) * q)) q = (a - b) / (a + (1 - a) * q) ^ 2 := by
  have hder : HasDerivAt (fun q ↦ (b + (1 - b) * q) / (a + (1 - a) * q)) _ q :=
    (((hasDerivAt_id' _).const_mul (1 - b)).const_add b).fun_div (((hasDerivAt_id' _).const_mul (1 - a)).const_add a) hne
  rw [hder.deriv]
  ring

/-- With boron's relative diffusivity and both interstitial fractions fixed, the relative vacancy concentration inferred from the two dopants changes with antimony's relative diffusivity at the rate a/(a − b). -/
theorem deriv_inferred_vacancy_level_wrt_antimony_diffusivity (a b u w : ℝ) (ha : 0 < a) (hb : 0 < b) (hu : 0 < u) (hw : 0 < w) (hne : a - b ≠ 0) :
    deriv (fun w ↦ (a * w - b * u) / (a - b)) w = a / (a - b) := by
  have hder : HasDerivAt (fun w ↦ (a * w - b * u) / (a - b)) _ w :=
    (((hasDerivAt_id' _).const_mul a).sub_const (b * u)).div_const (a - b)
  rw [hder.deriv]
  ring

/-- With boron's relative diffusivity and both interstitial fractions fixed, the relative interstitial concentration inferred from the two dopants changes with antimony's relative diffusivity at the rate −(1 − a)/(a − b). -/
theorem deriv_inferred_interstitial_level_wrt_antimony_diffusivity (a b u w : ℝ) (ha : 0 < a) (hb : 0 < b) (hu : 0 < u) (hw : 0 < w) (hne : a - b ≠ 0) :
    deriv (fun w ↦ ((1 - b) * u - (1 - a) * w) / (a - b)) w = (-(1 - a)) / (a - b) := by
  have hder : HasDerivAt (fun w ↦ ((1 - b) * u - (1 - a) * w) / (a - b)) _ w :=
    (((hasDerivAt_id' _).const_mul (1 - a)).const_sub ((1 - b) * u)).div_const (a - b)
  rw [hder.deriv]
  ring

end BoronAndAntimonyDiffusionInSilicon
